import Mathlib

/-!
# Thermal bow of a GaN film on sapphire: curvature and its peak with film thickness

A film (GaN) bonded to a substrate (sapphire) is flat and stress-free at growth temperature and bows on cooling. Both layers are homogeneous and linearly elastic; linear plate theory applies, without external load.

x is film thickness over substrate thickness, mr the film's biaxial modulus over the substrate's, and emis the mismatch strain (positive when the substrate contracts more).

The following consequences of force and moment balance are taken as given. With px = 4x+6x²+4x³ and Dx = 1+mr·px+mr²x⁴, curvature (positive when the film side is convex) times substrate thickness is kx = emis·fx, where fx = 6·mr·x(1+x)/Dx. The total interface strain, measured from the cold stress-free substrate, is epsx = emis·mr·x(4+3x+mr·x³)/Dx. At fixed substrate thickness, curvature peaks where mr·x²(3+2x) = 1, so mofx = 1/(x²(3+2x)) is the modulus ratio that puts the peak at x.
-/

open Real

namespace ThermalBowOfAGanFilm

/-- For equal biaxial moduli (modulus ratio 1), the expression for curvature times substrate thickness reduces to 6·emis·x/(1+x)³. -/
theorem scaled_curvature_for_equal_moduli (x emis : ℝ) (hx : 0 < x) (hemis : 0 < emis) :
    emis * (6 * 1 * x * (1 + x) / (1 + 1 * (4 * x + 6 * x ^ 2 + 4 * x ^ 3) + 1 ^ 2 * x ^ 4)) = 6 * emis * x / (1 + x) ^ 3 := by
  field_simp
  ring

/-- For x > 0, the thickness factor x/(1+x)³ of the equal-moduli curvature has the derivative (1−2x)/(1+x)⁴ with respect to x. -/
theorem deriv_of_equal_moduli_thickness_factor (x : ℝ) (hx : 0 < x) :
    deriv (fun x ↦ x / (1 + x) ^ 3) x = (1 - 2 * x) / (1 + x) ^ 4 := by
  have hder : HasDerivAt (fun x ↦ x / (1 + x) ^ 3) _ x :=
    (hasDerivAt_id' _).fun_div (((hasDerivAt_id' _).const_add 1).fun_pow 3) (by positivity)
  rw [hder.deriv]
  field_simp
  ring

/-- The elastic strain at the free surface of the film, epsx + kx·x − emis, equals −emis·(1−3·mr·x²−2·mr·x³)/Dx. -/
theorem elastic_strain_at_film_surface (x mr emis px Dx epsx fx kx : ℝ) (hx : 0 < x) (hmr : 0 < mr) (hemis : 0 < emis)
    (epx : px = 4 * x + 6 * x ^ 2 + 4 * x ^ 3) (eDx : Dx = 1 + mr * px + mr ^ 2 * x ^ 4)
    (eepsx : epsx = emis * mr * x * (4 + 3 * x + mr * x ^ 3) / Dx)
    (efx : fx = 6 * mr * x * (1 + x) / Dx) (ekx : kx = emis * fx) :
    epsx + kx * x - emis = (-emis) * (1 - 3 * mr * x ^ 2 - 2 * mr * x ^ 3) / Dx := by
  subst ekx efx eepsx eDx epx
  field_simp
  ring

/-- With y = x + 1/2, the cubic x²(3+2x) of the peak condition satisfies 4y³ − 3y = 2x²(3+2x) − 1. -/
theorem peak_cubic_in_shifted_thickness_ratio (x : ℝ) (hx : 0 < x) :
    4 * (x + 1 / 2) ^ 3 - 3 * (x + 1 / 2) = 2 * x ^ 2 * (3 + 2 * x) - 1 := by
  ring

/-- At the modulus ratio mofx that satisfies the peak condition at x, the denominator of the curvature formula equals 12(1+x)³/(x(3+2x)²). -/
theorem curvature_denominator_at_peak (x mofx : ℝ) (hx : 0 < x) (emofx : mofx = 1 / (x ^ 2 * (3 + 2 * x))) :
    1 + mofx * (4 * x + 6 * x ^ 2 + 4 * x ^ 3) + mofx ^ 2 * x ^ 4 = 12 * (1 + x) ^ 3 / (x * (3 + 2 * x) ^ 2) := by
  subst emofx
  field_simp
  ring

/-- At the modulus ratio mofx that satisfies the peak condition at x, the expression for curvature times substrate thickness divided by mismatch strain equals (3+2x)/(2(1+x)²). -/
theorem scaled_curvature_at_peak (x mofx : ℝ) (hx : 0 < x) (emofx : mofx = 1 / (x ^ 2 * (3 + 2 * x))) :
    6 * mofx * x * (1 + x) / (1 + mofx * (4 * x + 6 * x ^ 2 + 4 * x ^ 3) + mofx ^ 2 * x ^ 4) = (3 + 2 * x) / (2 * (1 + x) ^ 2) := by
  subst emofx
  field_simp
  ring

/-- The expression (1−mr²x⁴)/Dx, which represents the sensitivity ∂ln(kx)/∂ln(mr) of the curvature to the modulus ratio, equals x(2+x)/(3(1+x)²) when mr takes the value mofx that satisfies the peak condition at x. -/
theorem modulus_ratio_sensitivity_at_peak (x mofx : ℝ) (hx : 0 < x) (emofx : mofx = 1 / (x ^ 2 * (3 + 2 * x))) :
    (1 - mofx ^ 2 * x ^ 4) / (1 + mofx * (4 * x + 6 * x ^ 2 + 4 * x ^ 3) + mofx ^ 2 * x ^ 4) = x * (2 + x) / (3 * (1 + x) ^ 2) := by
  subst emofx
  field_simp
  ring

end ThermalBowOfAGanFilm
